import Mathlib

/-!
# Blakemore statistics and the Bernoulli function in a drift-diffusion edge flux

A constant electron current flows along a mesh edge with linear potential and constant temperature, mobility and effective density of states N_c. The density obeys Blakemore statistics, ν = n/N_c = 1/(exp(−η)+γ), with constant γ and η = (E_F−E_c)/(k_BT), the scaled quasi-Fermi level relative to the conduction band edge. For u = exp(η), the scaled current j satisfies du/ds = a·u+j. Here s is position divided by edge length, a = d+γj, and d is the potential step divided by the thermal voltage. The Bernoulli function is B(z) = z/(exp(z)−1), so B(−z) = z/(1−exp(−z)).

In the theorems, gs is γ, sx is s, and ua and ub are u at s = 0 and s = 1. The variable x is η in the density derivative, a in the edge profile, and z in the Bernoulli identities.
-/

open Real

namespace BlakemoreStatisticsAndTheBernoulliFunction

/-- For η > 0 and γ > 0, the Blakemore density ν = 1/(exp(−η) + γ) satisfies dν/dη = ν(1 − γν). -/
theorem blakemore_density_derivative (x gs : ℝ) (hx : 0 < x) (hgs : 0 < gs) :
    deriv (fun x ↦ 1 / (exp (-x) + gs)) x = 1 / (exp (-x) + gs) * (1 - gs / (exp (-x) + gs)) := by
  have hder : HasDerivAt (fun x ↦ 1 / (exp (-x) + gs)) _ x :=
    (hasDerivAt_const _ 1).fun_div ((hasDerivAt_id' _).fun_neg.exp.add_const gs) (by positivity)
  rw [hder.deriv]
  field_simp
  ring

/-- For z > 0, the Bernoulli function satisfies B(−z) = B(z) + z. -/
theorem bernoulli_reflection (x : ℝ) (hx : 0 < x) (hne : 1 - exp (-x) ≠ 0) (hne1 : exp x - 1 ≠ 0) :
    x / (1 - exp (-x)) = x / (exp x - 1) + x := by
  simp only [Real.exp_add, Real.exp_sub, Real.exp_neg]
  field_simp
  ring

/-- For positive a, s, ua and ub, the profile u(s) = ua + (ub − ua)(exp(as) − 1)/(exp(a) − 1) satisfies du/ds − a·u = B(a)·ub − B(−a)·ua, a value independent of s. -/
theorem edge_profile_has_constant_flux (x sx ua ub : ℝ) (hx : 0 < x) (hsx : 0 < sx) (hua : 0 < ua) (hub : 0 < ub)
    (hne : exp x - 1 ≠ 0) (hne1 : 1 - exp (-x) ≠ 0) :
    deriv (fun sx ↦ ua + (ub - ua) * (exp (x * sx) - 1) / (exp x - 1)) sx - x * (ua + (ub - ua) * (exp (x * sx) - 1) / (exp x - 1)) = x / (exp x - 1) * ub - x / (1 - exp (-x)) * ua := by
  have hder : HasDerivAt (fun sx ↦ ua + (ub - ua) * (exp (x * sx) - 1) / (exp x - 1)) _ sx :=
    (((((hasDerivAt_id' _).const_mul x).exp.sub_const 1).const_mul (ub - ua)).div_const (exp x - 1)).const_add ua
  rw [hder.deriv]
  simp only [Real.exp_add, Real.exp_sub, Real.exp_neg]
  field_simp
  ring

/-- For z > 0, the derivative of the Bernoulli function is dB/dz = (1 − B(−z))/(exp(z) − 1). -/
theorem bernoulli_derivative (x : ℝ) (hx : 0 < x) (hne : exp x - 1 ≠ 0) (hne1 : 1 - exp (-x) ≠ 0) :
    deriv (fun x ↦ x / (exp x - 1)) x = (1 - x / (1 - exp (-x))) / (exp x - 1) := by
  have hder : HasDerivAt (fun x ↦ x / (exp x - 1)) _ x :=
    (hasDerivAt_id' _).fun_div ((hasDerivAt_id' _).exp.sub_const 1) hne
  rw [hder.deriv]
  simp only [Real.exp_add, Real.exp_sub, Real.exp_neg]
  field_simp

end BlakemoreStatisticsAndTheBernoulliFunction
